import Mathlib

/-!
# Elastic constant of a cooperative Jahn–Teller crystal: steps of the mean-field derivation

A crystal has nd Jahn–Teller sites per volume, each with an orbital doublet, σ = ±1. A homogeneous strain ev, with bare elastic constant cb, adds −gm·ev·σ per site. Harmonic vibrations couple linearly to σ: a mode with mass-weighted coordinate Qv and angular frequency wv has coupling energy −Av·Qv. The resulting interaction between sites, treated in mean field, gives −la·mv²/2 per site, where mv = ⟨σ⟩. Further, th is the thermal energy kT, hf the field in the single-site energy −hf·σ, and phiD minus temperature times the entropy per site. Both mus and mz denote the strain-mediated interaction nd·gm²/cb. In the disordered phase the isothermal elastic constant divided by cb is (th−la−mz)/(th−la). For a cubic crystal with elastic constants c11 and c12, ev is the amplitude of a tetragonal strain with components exx along x and y, and ezz along z.
-/

open Real

namespace ElasticConstantOfACooperativeJahn

/-- For positive Qv, wv and Av, the potential energy of a linearly coupled mode equals that of an oscillator of the same frequency, displaced by Av/wv² and lowered by Av²/(2·wv²). -/
theorem coupled_mode_energy_eq_displaced_oscillator (Qv wv Av : ℝ) (hQv : 0 < Qv) (hwv : 0 < wv) (hAv : 0 < Av) :
    wv ^ 2 * Qv ^ 2 / 2 - Av * Qv = wv ^ 2 * (Qv - Av / wv ^ 2) ^ 2 / 2 - Av ^ 2 / (2 * wv ^ 2) := by
  field_simp
  ring

/-- For positive hf and th, the doublet's mean value of σ, given by th times the derivative of ln(2 cosh(hf/th)) with respect to hf, equals tanh(hf/th). -/
theorem doublet_log_partition_derivative_eq_tanh (hf th : ℝ) (hhf : 0 < hf) (hth : 0 < th) :
    th * deriv (fun hf ↦ log (2 * cosh (hf / th))) hf = tanh (hf / th) := by
  have hder : HasDerivAt (fun hf ↦ log (2 * cosh (hf / th))) _ hf :=
    (((hasDerivAt_id' _).div_const th).cosh.const_mul 2).log (by positivity)
  rw [hder.deriv]
  rw [Real.tanh_eq_sinh_div_cosh]
  field_simp

/-- For positive th, mv, cb, nd, gm and la, inserting the zero-stress strain nd·gm·mv/cb into the mean-field free energy per site gives −(la + mus)·mv²/2 + phiD. -/
theorem free_energy_per_site_at_zero_stress_strain (th mv cb nd gm la mus phiD : ℝ) (hth : 0 < th) (hmv : 0 < mv) (hcb : 0 < cb)
    (hnd : 0 < nd) (hgm : 0 < gm) (hla : 0 < la) (emus : mus = nd * gm ^ 2 / cb)
    (ephiD : phiD = th * ((1 + mv) * log (1 + mv) + (1 - mv) * log (1 - mv)) / 2 - th * log 2) :
    cb * (nd * gm * mv / cb) ^ 2 / (2 * nd) - gm * (nd * gm * mv / cb) * mv - la * mv ^ 2 / 2 + (th * ((1 + mv) * log (1 + mv) + (1 - mv) * log (1 - mv)) / 2 - th * log 2) = (-(la + mus)) * mv ^ 2 / 2 + phiD := by
  subst ephiD emus
  field_simp
  ring

/-- For positive la and mz, the disordered-phase expression (th − la − mz)/(th − la) for the relative elastic constant has derivative 1/mz with respect to th at its zero, th = la + mz. -/
theorem elastic_ratio_slope_at_its_zero (la mz : ℝ) (hla : 0 < la) (hmz : 0 < mz) (hne : la + mz - la ≠ 0) :
    deriv (fun th ↦ (th - la - mz) / (th - la)) (la + mz) = 1 / mz := by
  have hder : HasDerivAt (fun th ↦ (th - la - mz) / (th - la)) _ (la + mz) :=
    (((hasDerivAt_id' _).sub_const la).sub_const mz).fun_div ((hasDerivAt_id' _).sub_const la) (by positivity)
  rw [hder.deriv]
  field_simp
  ring

/-- For a cubic crystal with positive c11 and c12, the tetragonal strain with exx = −ev/(2√3) along x and y and ezz = ev/√3 along z has elastic energy density (c11 − c12)·ev²/4. -/
theorem cubic_energy_density_of_tetragonal_strain (ev c11 c12 exx ezz : ℝ) (hc11 : 0 < c11) (hc12 : 0 < c12)
    (eexx : exx = (-ev) / (2 * √3)) (eezz : ezz = ev / √3) :
    c11 * (2 * exx ^ 2 + ezz ^ 2) / 2 + c12 * (exx ^ 2 + 2 * exx * ezz) = (c11 - c12) * ev ^ 2 / 4 := by
  subst eezz eexx
  field_simp
  rw [Real.sq_sqrt (by positivity)]
  ring

/-- For the tetragonal strain with exx = −ev/(2√3) and ezz = ev/√3, the difference ezz − exx equals √3·ev/2. -/
theorem tetragonal_strain_axial_minus_transverse (ev exx ezz : ℝ) (eexx : exx = (-ev) / (2 * √3)) (eezz : ezz = ev / √3) :
    ezz - exx = √3 * ev / 2 := by
  subst eezz eexx
  field_simp
  rw [Real.sq_sqrt (by positivity)]
  ring

end ElasticConstantOfACooperativeJahn
